import Mathlib

/-!
# Drift profile and surface-reflection identities for a thin metal film

A metal film of thickness d and bulk mean free path λ carries a current along a weak, uniform in-plane field. Its degenerate electrons obey the linearised Boltzmann equation with one relaxation time and a spherical Fermi surface. Each surface mirror-reflects an electron with probability p and otherwise re-emits it isotropically.

For electrons moving towards larger depth z, let φ be the deviation from equilibrium divided by its bulk value. With s = z/λ, q = d/λ and v = |cos θ|, where θ is the angle between velocity and film normal, the transport equation is v·dφ/ds + φ = 1. The surface condition φ(0) = p·φ(q) fixes the amplitude C in φ = 1 − C·exp(−s/v) as C = (1 − p)/(1 − p·x). Here x = exp(−q/v) is the probability of crossing the film without a bulk collision.
-/

open Real

namespace DriftProfileAndSurfaceReflectionIdentities

/-- For positive s, q, v and p with 1 − p·exp(−q/v) ≠ 0, the profile φ(s) = 1 − C·exp(−s/v) with C = (1 − p)/(1 − p·exp(−q/v)) satisfies the transport equation v·dφ/ds + φ = 1. -/
theorem drift_profile_solves_transport_equation (s q v p : ℝ) (hs : 0 < s) (hq : 0 < q) (hv : 0 < v) (hp : 0 < p)
    (hne : 1 - p * exp ((-q) / v) ≠ 0) :
    v * deriv (fun s ↦ 1 - (1 - p) / (1 - p * exp ((-q) / v)) * exp ((-s) / v)) s + 1 - (1 - p) / (1 - p * exp ((-q) / v)) * exp ((-s) / v) = 1 := by
  have hder : HasDerivAt (fun s ↦ 1 - (1 - p) / (1 - p * exp ((-q) / v)) * exp ((-s) / v)) _ s :=
    (((hasDerivAt_id' _).fun_neg.div_const v).exp.const_mul ((1 - p) / (1 - p * exp ((-q) / v)))).const_sub 1
  rw [hder.deriv]
  field_simp
  ring

/-- For positive specularity p and crossing probability x with 1 − p·x ≠ 0, the amplitude (1 − p)/(1 − p·x) equals its diffuse-surface value 1 minus p·(1 − x)/(1 − p·x). -/
theorem amplitude_eq_diffuse_value_sub_specular_term (p x : ℝ) (hp : 0 < p) (hx : 0 < x) (hne : 1 - p * x ≠ 0) :
    (1 - p) / (1 - p * x) = 1 - p * (1 - x) / (1 - p * x) := by
  field_simp
  ring

/-- The square of 1 − x, the probability of a bulk collision during one crossing, equals twice that probability minus 1 − x², the corresponding probability for a film twice as thick. -/
theorem collision_probability_sq_via_single_and_double_thickness (x : ℝ) (hx : 0 < x) :
    (1 - x) ^ 2 = 2 * (1 - x) - (1 - x ^ 2) := by
  ring

end DriftProfileAndSurfaceReflectionIdentities
